import Mathlib

/-!
# Hole localisation in a symmetric dimer: mean-field energies

One hole is shared by equivalent sites A and B, modelling the oxygen 1s orbitals of CO₂, with hopping ts > 0 (matrix element −ts). Each site has a harmonic polarisation mode of quantum w, coupled to the hole with strength g. The state is restricted to a product of the hole state cos(th)|A⟩ + sin(th)|B⟩ and a mode state. A site with hole weight q then has relaxation energy −Rs·q², where Rs = g²/w > 0. The total energy is

E = −2·ts·cos(th)·sin(th) − Rs·(cos⁴(th) + sin⁴(th)),

or, with x = sin(2·th) in [0, 1],

E(x) = −ts·x − Rs + Rs·x²/2.

The symmetric state has th = π/4, x = 1; a hole on one site has x = 0. The point x = ts/Rs is allowed when ts ≤ Rs. The last theorem replaces −Rs·q² by f(q) = a1·q + a2·q² + a3·q³ + a4·q⁴.
-/

open Real

namespace HoleLocalisationInASymmetricDimer

/-- For Rs = 2·ts, the symmetric state (x = 1) has the same energy as a hole on one site (x = 0). -/
theorem symmetric_and_one_site_energies_equal_at_twice_hopping (ts : ℝ) (hts : 0 < ts) :
    (-ts) * 1 - 2 * ts + 2 * ts * 1 ^ 2 / 2 - ((-ts) * 0 - 2 * ts + 2 * ts * 0 ^ 2 / 2) = 0 := by
  ring

/-- The derivative of the energy with respect to the mixing angle th vanishes at the symmetric state, th = π/4. -/
theorem energy_stationary_at_symmetric_state (ts Rs : ℝ) (hts : 0 < ts) (hRs : 0 < Rs) :
    deriv (fun th ↦ (-2) * ts * cos th * sin th - Rs * ((cos th) ^ 4 + (sin th) ^ 4)) (π / 4) = 0 := by
  have hder : HasDerivAt (fun th ↦ (-2) * ts * cos th * sin th - Rs * ((cos th) ^ 4 + (sin th) ^ 4)) _ (π / 4) :=
    (((hasDerivAt_id' _).cos.const_mul ((-2) * ts)).fun_mul (hasDerivAt_id' _).sin).fun_sub ((((hasDerivAt_id' _).cos.fun_pow 4).fun_add ((hasDerivAt_id' _).sin.fun_pow 4)).const_mul Rs)
  rw [hder.deriv]
  norm_num

/-- The derivative of the parabola E(x) with respect to x vanishes at x = ts/Rs. -/
theorem energy_stationary_at_hopping_over_relaxation (ts Rs : ℝ) (hts : 0 < ts) (hRs : 0 < Rs) :
    deriv (fun x ↦ (-ts) * x - Rs + Rs * x ^ 2 / 2) (ts / Rs) = 0 := by
  have hder : HasDerivAt (fun x ↦ (-ts) * x - Rs + Rs * x ^ 2 / 2) _ (ts / Rs) :=
    (((hasDerivAt_id' _).const_mul (-ts)).sub_const Rs).fun_add ((((hasDerivAt_id' _).fun_pow 2).const_mul Rs).div_const 2)
  rw [hder.deriv]
  grind

/-- At x = ts/Rs, the localised solution when Rs > ts, the energy E(x) equals −Rs − ts²/(2·Rs). -/
theorem localised_solution_energy (ts Rs : ℝ) (hts : 0 < ts) (hRs : 0 < Rs) :
    (-ts) * (ts / Rs) - Rs + Rs * (ts / Rs) ^ 2 / 2 = (-Rs) - ts ^ 2 / (2 * Rs) := by
  field_simp
  ring

/-- The energy of the symmetric state minus the value of E(x) at x = ts/Rs equals (Rs − ts)²/(2·Rs). -/
theorem symmetric_minus_localised_energy (ts Rs : ℝ) (hts : 0 < ts) (hRs : 0 < Rs) :
    (-ts) * 1 - Rs + Rs * 1 ^ 2 / 2 - ((-ts) * (ts / Rs) - Rs + Rs * (ts / Rs) ^ 2 / 2) = (Rs - ts) ^ 2 / (2 * Rs) := by
  field_simp
  ring

/-- With the quartic site relaxation energy f, the total energy −2·ts·√(q(1 − q)) + f(q) + f(1 − q) at equal hole weights, q = 1/2, is −ts + 2·f(1/2). -/
theorem symmetric_energy_for_quartic_relaxation (a1 a2 a3 a4 ts : ℝ) (hts : 0 < ts) :
    (-2) * ts * √(1 / 2 * (1 - 1 / 2)) + (a1 * (1 / 2) + a2 * (1 / 2) ^ 2 + a3 * (1 / 2) ^ 3 + a4 * (1 / 2) ^ 4) + (a1 * (1 - 1 / 2) + a2 * (1 - 1 / 2) ^ 2 + a3 * (1 - 1 / 2) ^ 3 + a4 * (1 - 1 / 2) ^ 4) = (-ts) + 2 * (a1 * (1 / 2) + a2 * (1 / 2) ^ 2 + a3 * (1 / 2) ^ 3 + a4 * (1 / 2) ^ 4) := by
  ring

end HoleLocalisationInASymmetricDimer
